import Mathlib

/-!
# Trapping of a molecule by a head-on collision with a surface atom

A molecule, treated as a structureless particle, falls into a static potential well of depth D0 at a surface and hits one free surface atom at rest, head-on and elastically. Velocities are positive towards the surface. The mass ratio r is the molecule's mass divided by the atom's. The molecule has velocity u just before the collision and ws just after it; the atom leaves with velocity Vs. The fraction of the molecule's kinetic energy at impact that passes to the atom is alr = 4r/(1 + r)². A molecule heavier than the atom still moves inward after the collision, and the rest of the structure is assumed to turn it back. This turn may take a fraction lam of its remaining kinetic energy. Elam is then the threshold for trapping, given as kinetic energy far from the surface.
-/

open Real

namespace TrappingOfAMoleculeByA

/-- The velocities ws and Vs after the collision satisfy momentum conservation, written here divided by the atom's mass. -/
theorem collision_velocities_conserve_momentum (r u Vs ws : ℝ) (hr : 0 < r) (hu : 0 < u) (eVs : Vs = 2 * r * u / (1 + r))
    (ews : ws = (r - 1) * u / (r + 1)) :
    r * ws + Vs = r * u := by
  subst ews eVs
  field_simp
  ring

/-- The same velocities satisfy conservation of kinetic energy, written here divided by half the atom's mass. -/
theorem collision_velocities_conserve_kinetic_energy (r u Vs ws : ℝ) (hr : 0 < r) (hu : 0 < u) (eVs : Vs = 2 * r * u / (1 + r))
    (ews : ws = (r - 1) * u / (r + 1)) :
    r * ws ^ 2 + Vs ^ 2 = r * u ^ 2 := by
  subst ews eVs
  field_simp
  ring

/-- For an atom leaving with velocity Vs, the ratio of its kinetic energy to that of the molecule at impact is alr. -/
theorem transferred_energy_fraction_from_atom_velocity (r u Vs alr : ℝ) (hr : 0 < r) (hu : 0 < u) (eVs : Vs = 2 * r * u / (1 + r))
    (ealr : alr = 4 * r / (1 + r) ^ 2) :
    Vs ^ 2 / (r * u ^ 2) = alr := by
  subst ealr eVs
  field_simp
  ring

/-- The fraction of kinetic energy that the molecule keeps, 1 − alr, equals ((r − 1)/(r + 1))². -/
theorem kept_energy_fraction_eq_square (r alr : ℝ) (hr : 0 < r) (ealr : alr = 4 * r / (1 + r) ^ 2) :
    1 - alr = ((r - 1) / (r + 1)) ^ 2 := by
  subst ealr
  field_simp
  ring

/-- The derivative of the transferred energy fraction with respect to the mass ratio r is 4(1 − r)/(1 + r)³. -/
theorem deriv_transferred_fraction_wrt_mass_ratio (r : ℝ) (hr : 0 < r) :
    deriv (fun r ↦ 4 * r / (1 + r) ^ 2) r = 4 * (1 - r) / (1 + r) ^ 3 := by
  have hder : HasDerivAt (fun r ↦ 4 * r / (1 + r) ^ 2) _ r :=
    ((hasDerivAt_id' _).const_mul 4).fun_div (((hasDerivAt_id' _).const_add 1).fun_pow 2) (by positivity)
  rw [hder.deriv]
  field_simp
  ring

/-- Replacing the mass ratio r by 1/r leaves the transferred energy fraction unchanged. -/
theorem transferred_fraction_invariant_under_inverse_mass_ratio (r alr : ℝ) (hr : 0 < r) (ealr : alr = 4 * r / (1 + r) ^ 2) :
    4 * (1 / r) / (1 + 1 / r) ^ 2 = alr := by
  subst ealr
  field_simp
  ring

/-- For unequal masses, the trapping threshold without loss in the turn, alr·D0/(1 − alr), equals 4r·D0/(1 − r)². -/
theorem lossless_turn_threshold_in_terms_of_mass_ratio (r D0 alr : ℝ) (hr : 0 < r) (hD0 : 0 < D0) (hne : 1 - alr ≠ 0) (hne1 : (1 - r) ^ 2 ≠ 0)
    (ealr : alr = 4 * r / (1 + r) ^ 2) :
    alr * D0 / (1 - alr) = 4 * r * D0 / (1 - r) ^ 2 := by
  subst ealr
  field_simp
  ring

/-- For a molecule that starts with energy Elam far from the surface, the kinetic energy left after the collision and the lossy turn equals the well depth D0. -/
theorem remaining_energy_at_lossy_threshold_eq_well_depth (r D0 lam alr Elam : ℝ) (hr : 0 < r) (hD0 : 0 < D0) (hlam : 0 < lam)
    (hne : (1 - lam) * (1 - alr) ≠ 0) (ealr : alr = 4 * r / (1 + r) ^ 2)
    (eElam : Elam = D0 / ((1 - lam) * (1 - alr)) - D0) :
    (1 - lam) * (1 - alr) * (Elam + D0) = D0 := by
  subst eElam ealr
  grind

end TrappingOfAMoleculeByA
